import Mathlib

/-!
# Exchange energy of two parallel spins and exchange potential of a 1s orbital

Kohn–Sham exchange is considered in Hartree atomic units; U[f] is the Hartree energy of a distribution f.

Two same-spin electrons occupy orthonormal orbitals with densities ρa, ρb, and n = ρa + ρb. Jaa, Jbb, Jab are the Coulomb integrals between these densities; Kab is the exchange integral. Taken as given: U[n] = (Jaa + Jbb)/2 + Jab, U[ρa − ρb] = (Jaa + Jbb)/2 − Jab, and the exchange energy Ex = −(Jaa + Jbb)/2 − Kab.

For the normalised 1s density ρ = (z³/π)exp(−2zr), z is the orbital exponent, r the radius, Qr the charge within r, and w the Hartree potential of ρ. The shells outside r contribute z(1 + 2zr)exp(−2zr) to the potential. This expression and the closed form of Qr are taken as given. For one electron or a singlet pair in this orbital, the exchange potential is −w.
-/

open Real

namespace ExchangeEnergyOfTwoParallelSpins

/-- For two electrons of parallel spin, with the energies written in Coulomb and exchange integrals, Ex + U[n]/2 equals −U[ρa − ρb]/2 − Kab. -/
theorem parallel_spin_exchange_plus_half_hartree (Jaa Jbb Jab Kab : ℝ) (hJaa : 0 < Jaa) (hJbb : 0 < Jbb) (hJab : 0 < Jab) (hKab : 0 < Kab) :
    (-(Jaa + Jbb)) / 2 - Kab + ((Jaa + Jbb) / 2 + Jab) / 2 = (-((Jaa + Jbb) / 2 - Jab)) / 2 - Kab := by
  ring

/-- For the 1s density, the potential Qr/r of the enclosed charge and the contribution z(1 + 2zr)exp(−2zr) of the outer shells add up to w = (1 − (1 + zr)exp(−2zr))/r. -/
theorem hartree_potential_1s_from_inner_and_outer_shells (r z Qr w : ℝ) (hr : 0 < r) (hz : 0 < z)
    (eQr : Qr = 1 - (1 + 2 * z * r + 2 * z ^ 2 * r ^ 2) * exp ((-2) * z * r))
    (ew : w = (1 - (1 + z * r) * exp ((-2) * z * r)) / r) :
    Qr / r + z * (1 + 2 * z * r) * exp ((-2) * z * r) = w := by
  subst ew eQr
  field_simp
  ring

/-- At r > 0, the derivative with respect to r of the 1s exchange potential −(1 − (1 + zr)exp(−2zr))/r equals Qr/r², the enclosed charge divided by the squared radius. -/
theorem exchange_potential_1s_deriv_eq_enclosed_charge_div_r_sq (r z Qr : ℝ) (hr : 0 < r) (hz : 0 < z)
    (eQr : Qr = 1 - (1 + 2 * z * r + 2 * z ^ 2 * r ^ 2) * exp ((-2) * z * r)) :
    deriv (fun r ↦ -((1 - (1 + z * r) * exp ((-2) * z * r)) / r)) r = Qr / r ^ 2 := by
  subst eQr
  have hder : HasDerivAt (fun r ↦ -((1 - (1 + z * r) * exp ((-2) * z * r)) / r)) _ r :=
    ((((((hasDerivAt_id' _).const_mul z).const_add 1).fun_mul ((hasDerivAt_id' _).const_mul ((-2) * z)).exp).const_sub 1).fun_div (hasDerivAt_id' _) (by positivity)).fun_neg
  rw [hder.deriv]
  ring

end ExchangeEnergyOfTwoParallelSpins
